import Mathlib

/-!
# Elastic constants of a hexagonal crystal and the relaxation of c/a

A stable hexagonal crystal (6/mmm, axis 3 along c) under hydrostatic pressure P is strained slightly, with its atomic positions relaxed. c11, c12, c13, c33 and c44 are its stress–strain coefficients at P, and e11 to e23 are tensor strain components. g0 is the second-order change of E + PV per reference volume, where E is the static lattice energy and V the volume. Without shear, ea is the strain along both basal axes and ec that along c.

Cs = c11 + c12 + 2c33 − 4c13, also called K, is the coefficient of d² in the energy per volume for the volume-conserving strain (d, d, (1+d)⁻² − 1). D is c33(c11 + c12) − 2c13². B is the bulk modulus −dP/d ln V; Rf and R both denote −d ln(c/a)/d ln V under hydrostatic pressure. h33, h13 and hS are c33, c13 and c11 + c12 expressed through B, R and K.
-/

open Real

namespace ElasticConstantsOfAHexagonalCrystal

/-- The quadratic strain energy density, given in combinations of strains adapted to rotation about c, is rewritten in the individual strain components. -/
theorem strain_energy_in_cartesian_components (c11 c12 c13 c33 c44 e11 e22 e33 e12 e13 e23 g0 : ℝ) (hc11 : 0 < c11) (hc12 : 0 < c12)
    (hc13 : 0 < c13) (hc33 : 0 < c33) (hc44 : 0 < c44)
    (eg0 : g0 = (c11 + c12) * (e11 + e22) ^ 2 / 4 + c13 * (e11 + e22) * e33 + c33 * e33 ^ 2 / 2 + (c11 - c12) * ((e11 - e22) ^ 2 + 4 * e12 ^ 2) / 4 + 2 * c44 * (e13 ^ 2 + e23 ^ 2)) :
    g0 = (c11 * (e11 ^ 2 + e22 ^ 2) + 2 * c12 * e11 * e22 + 2 * c13 * (e11 + e22) * e33 + c33 * e33 ^ 2) / 2 + 2 * c44 * (e13 ^ 2 + e23 ^ 2) + (c11 - c12) * e12 ^ 2 := by
  subst eg0
  ring

/-- For equal basal strains and no shear, the quadratic energy density is the sum of two terms. One is the cost of a volume change with c/a relaxed, with bulk modulus D/Cs, and the other is the cost of a departure of c/a from its relaxed value. -/
theorem axial_energy_splits_into_compression_and_ratio_terms (c11 c12 c13 c33 ea ec Cs D Rf : ℝ) (hc11 : 0 < c11) (hc12 : 0 < c12) (hc13 : 0 < c13)
    (hc33 : 0 < c33) (hne : Cs ≠ 0) (eCs : Cs = c11 + c12 + 2 * c33 - 4 * c13)
    (eD : D = c33 * (c11 + c12) - 2 * c13 ^ 2) (eRf : Rf = (c33 + c13 - c11 - c12) / Cs) :
    (c11 + c12) * ea ^ 2 + 2 * c13 * ea * ec + c33 * ec ^ 2 / 2 = D / Cs * (2 * ea + ec) ^ 2 / 2 + Cs / 9 * (ec - ea + Rf * (2 * ea + ec)) ^ 2 := by
  subst eRf eD eCs
  grind

/-- The elastic constants expressed through B, R and K give back K as the stiffness for the volume-conserving axial strain. -/
theorem isochoric_stiffness_from_inverted_constants (B R K h13 h33 hS : ℝ) (hB : 0 < B) (hR : 0 < R) (hK : 0 < K)
    (eh13 : h13 = B - K * (1 + R) * (1 - 2 * R) / 9)
    (eh33 : h33 = B + 2 * K * (1 + R) ^ 2 / 9) (ehS : hS = 2 * B + K * (1 - 2 * R) ^ 2 / 9) :
    hS + 2 * h33 - 4 * h13 = K := by
  subst ehS eh33 eh13
  ring

/-- The same elastic constants, inserted in the formula for the bulk modulus, give back B. -/
theorem bulk_modulus_from_inverted_constants (B R K h13 h33 hS : ℝ) (hB : 0 < B) (hR : 0 < R) (hK : 0 < K)
    (eh13 : h13 = B - K * (1 + R) * (1 - 2 * R) / 9)
    (eh33 : h33 = B + 2 * K * (1 + R) ^ 2 / 9) (ehS : hS = 2 * B + K * (1 - 2 * R) ^ 2 / 9) :
    (h33 * hS - 2 * h13 ^ 2) / K = B := by
  subst ehS eh33 eh13
  field_simp
  ring

/-- The same elastic constants, inserted in the formula for the response of c/a to a hydrostatic volume change, give back R. -/
theorem axial_ratio_response_from_inverted_constants (B R K h13 h33 hS : ℝ) (hB : 0 < B) (hR : 0 < R) (hK : 0 < K)
    (eh13 : h13 = B - K * (1 + R) * (1 - 2 * R) / 9)
    (eh33 : h33 = B + 2 * K * (1 + R) ^ 2 / 9) (ehS : hS = 2 * B + K * (1 - 2 * R) ^ 2 / 9) :
    (h33 + h13 - hS) / K = R := by
  subst ehS eh33 eh13
  field_simp
  ring

end ElasticConstantsOfAHexagonalCrystal
